import Mathlib

/-!
# Landau effective mass: two forms of the mass relation and a screened-exchange integrand

In a normal, isotropic, three-dimensional Fermi liquid, Galilean invariance relates the effective mass m* to the bare mass m by m*/m = 1 + F/3, or m/m* = 1 − a/3. Here a is the spin-symmetric l = 1 Legendre coefficient of the Landau function times the bare density of states, and F = a/(1 − a/3) is that coefficient times the quasiparticle density of states.

For jellium modelled by kinetic energy plus exchange with a screened interaction proportional to 1/(k² + κ²), κ fixed, a quasiparticle's exchange energy is proportional to (1/y)∫₀¹ t L(t) dt, where L(t) = ln[((y + t)² + cc²)/((y − t)² + cc²)]. Here y is the quasiparticle's momentum and t that of an occupied state, both divided by the Fermi momentum; cc is the screening wave number κ divided by the Fermi wave number.
-/

open Real

namespace LandauEffectiveMassTwoFormsOf

/-- For positive a ≠ 3, the two expressions for m*/m agree: 1 + F/3 with F = a/(1 − a/3) equals 1/(1 − a/3). -/
theorem mass_ratio_forms_agree (a : ℝ) (ha : 0 < a) (hne : 1 - a / 3 ≠ 0) :
    1 + a / (1 - a / 3) / 3 = 1 / (1 - a / 3) := by
  grind

/-- For positive a ≠ 3, the mass ratio 1/(1 − a/3) minus the value 1 + a/3, obtained by wrongly putting a in place of F, equals (a/3)²/(1 − a/3). -/
theorem mass_ratio_error_from_bare_landau_parameter (a : ℝ) (ha : 0 < a) (hne : 1 - a / 3 ≠ 0) :
    1 / (1 - a / 3) - (1 + a / 3) = (a / 3) ^ 2 / (1 - a / 3) := by
  grind

/-- For positive cc, y and t, the integrand (t² − y² + cc²)/2 · dL/dt, which arises on integrating t L(t) by parts, equals −2y + 2y·cc²·[1/((y + t)² + cc²) + 1/((y − t)² + cc²)]. -/
theorem exchange_integrand_partial_fractions (cc y t : ℝ) (hcc : 0 < cc) (hy : 0 < y) (ht : 0 < t) (hne : (y - t) ^ 2 + cc ^ 2 ≠ 0) :
    (t ^ 2 - y ^ 2 + cc ^ 2) / 2 * deriv (fun t ↦ log (((y + t) ^ 2 + cc ^ 2) / ((y - t) ^ 2 + cc ^ 2))) t = (-2) * y + 2 * y * cc ^ 2 * (1 / ((y + t) ^ 2 + cc ^ 2) + 1 / ((y - t) ^ 2 + cc ^ 2)) := by
  have hder : HasDerivAt (fun t ↦ log (((y + t) ^ 2 + cc ^ 2) / ((y - t) ^ 2 + cc ^ 2))) _ t :=
    (((((hasDerivAt_id' _).const_add y).fun_pow 2).add_const (cc ^ 2)).fun_div ((((hasDerivAt_id' _).const_sub y).fun_pow 2).add_const (cc ^ 2)) hne).log (by positivity)
  rw [hder.deriv]
  field_simp
  ring

end LandauEffectiveMassTwoFormsOf
